import Mathlib

/-!
# Break-even throughput: one KrF exposure against n i-line passes

A wafer layer is patterned in one KrF lithography pass or n identical i-line passes. For KrF and i-line respectively, hA and hB are hourly tool costs, rA and rB wafer passes per hour, and sA and sB other costs per wafer pass; x is the KrF rate taken as a variable. A layer costs hA/rA+sA or n(hB/rB+sB). The allowance per wafer for KrF tool time is D = n(hB/rB+sB)−sA.

To deliver q wafers, a plant buys t KrF hours and u1, u2, u3 hours for successive i-line passes, spending hA+sA·rA and hB+sB·rB per hour respectively. The Lagrange multipliers y1, y2, y3 price a wafer after each i-line pass; the last pass's multiplier prices a finished layer from either flow. An hour's net cost is its spending minus the value it adds. The cost already spent on an arriving wafer is w. All variables are positive reals.
-/

open Real

namespace BreakEvenThroughputOneKrfExposure

/-- The cost of a KrF layer minus the cost of n i-line passes has derivative −hA/x² with respect to the KrF rate x. -/
theorem deriv_cost_difference_wrt_krf_rate (hA hB rB sA sB x n : ℝ) (hhA : 0 < hA) (hhB : 0 < hB) (hrB : 0 < rB) (hsA : 0 < sA)
    (hsB : 0 < sB) (hx : 0 < x) (hn : 0 < n) :
    deriv (fun x ↦ hA / x + sA - n * (hB / rB + sB)) x = (-hA) / x ^ 2 := by
  have hder : HasDerivAt (fun x ↦ hA / x + sA - n * (hB / rB + sB)) _ x :=
    (((hasDerivAt_const _ hA).fun_div (hasDerivAt_id' _) (by positivity)).add_const sA).sub_const (n * (hB / rB + sB))
  rw [hder.deriv]
  ring

/-- With two i-line passes, total spending equals the demand valued at y2, plus the net cost of all tool hours, plus the surplus of pass 1 over pass 2 valued at y1 and the surplus of finished output over demand valued at y2. -/
theorem spending_decomposition_two_passes (hA hB rA rB sA sB q t u1 u2 y1 y2 : ℝ) (hhA : 0 < hA) (hhB : 0 < hB) (hrA : 0 < rA)
    (hrB : 0 < rB) (hsA : 0 < sA) (hsB : 0 < sB) (hq : 0 < q) (ht : 0 < t) (hu1 : 0 < u1)
    (hu2 : 0 < u2) (hy1 : 0 < y1) (hy2 : 0 < y2) :
    (hA + sA * rA) * t + (hB + sB * rB) * (u1 + u2) = q * y2 + (hA + sA * rA - rA * y2) * t + (hB + sB * rB - rB * y1) * u1 + (hB + sB * rB - rB * (y2 - y1)) * u2 + y1 * rB * (u1 - u2) + y2 * (rA * t + rB * u2 - q) := by
  ring

/-- With three i-line passes, total spending equals the demand valued at y3, plus the net cost of all tool hours, plus the surpluses between successive passes valued at y1 and y2 and the surplus of finished output over demand valued at y3. -/
theorem spending_decomposition_three_passes (hA hB rA rB sA sB q t u1 u2 u3 y1 y2 y3 : ℝ) (hhA : 0 < hA) (hhB : 0 < hB)
    (hrA : 0 < rA) (hrB : 0 < rB) (hsA : 0 < sA) (hsB : 0 < sB) (hq : 0 < q) (ht : 0 < t)
    (hu1 : 0 < u1) (hu2 : 0 < u2) (hu3 : 0 < u3) (hy1 : 0 < y1) (hy2 : 0 < y2) (hy3 : 0 < y3) :
    (hA + sA * rA) * t + (hB + sB * rB) * (u1 + u2 + u3) = q * y3 + (hA + sA * rA - rA * y3) * t + (hB + sB * rB - rB * y1) * u1 + (hB + sB * rB - rB * (y2 - y1)) * u2 + (hB + sB * rB - rB * (y3 - y2)) * u3 + y1 * rB * (u1 - u2) + y2 * rB * (u2 - u3) + y3 * (rA * t + rB * u3 - q) := by
  ring

/-- If each i-line pass raises a wafer's price by 1/n of the cost of a KrF layer, the net cost of an i-line hour is −(hA − rA·D)·rB/(n·rA). -/
theorem iline_hour_net_cost_at_krf_prices (hA hB rA rB sA sB n : ℝ) (hhA : 0 < hA) (hhB : 0 < hB) (hrA : 0 < rA) (hrB : 0 < rB)
    (hsA : 0 < sA) (hsB : 0 < sB) (hn : 0 < n) :
    hB + sB * rB - rB * (hA + sA * rA) / (n * rA) = (-(hA - rA * (n * (hB / rB + sB) - sA))) * rB / (n * rA) := by
  field_simp
  ring

/-- If a finished layer is priced at the cost of n i-line passes, the net cost of a KrF hour is hA − rA·D. -/
theorem krf_hour_net_cost_at_iline_prices (hA hB rA rB sA sB n : ℝ) (hhA : 0 < hA) (hhB : 0 < hB) (hrA : 0 < rA) (hrB : 0 < rB)
    (hsA : 0 < sA) (hsB : 0 < sB) (hn : 0 < n) :
    hA + sA * rA - rA * n * (hB + sB * rB) / rB = hA - rA * (n * (hB / rB + sB) - sA) := by
  field_simp
  ring

/-- When the ratio of the KrF yield to the i-line yield is 1, the prior wafer cost w cancels from the yield-adjusted allowance for KrF tool time, leaving D. -/
theorem prior_wafer_cost_cancels_at_equal_yields (hB rB sA sB w n : ℝ) (hhB : 0 < hB) (hrB : 0 < rB) (hsA : 0 < sA) (hsB : 0 < sB)
    (hw : 0 < w) (hn : 0 < n) :
    1 * (w + n * (hB / rB + sB)) - w - sA = n * (hB / rB + sB) - sA := by
  ring

end BreakEvenThroughputOneKrfExposure
